import Mathlib

/-!
# Mean cell spin and fixed-point condition in first-order block-spin renormalisation of the Ising model

Ising spins ±1 on a two-dimensional lattice have the nearest-neighbour coupling K = J/(k_B T), with exchange energy J > 0 and temperature T; x stands for exp(4K). Each cell of spins is replaced by a block spin by majority rule, with ties given to either sign with weight 1/2. Bonds inside cells are summed in full, and bonds between cells are kept to the first cumulant.

For three-spin cells on the triangular lattice and 2×2 cells on the square lattice, the new coupling is K′ = 2a²K. Here a is the mean spin per site of an isolated cell in zero field with block spin +1. On the triangular lattice a = (exp(4K) + 1)/(exp(4K) + 3), and on the square lattice a = x(x + 2)/(x² + 6x + 1). A fixed point at finite K > 0 requires a = 1/√2.
-/

open Real

namespace MeanCellSpinAndFixedPoint

/-- For K > 0, the mean spin a = (exp(4K) + 1)/(exp(4K) + 3) of a three-spin cell on the triangular lattice has the derivative da/dK = 8 exp(4K)/(exp(4K) + 3)². -/
theorem triangular_mean_cell_spin_derivative (K : ℝ) (hK : 0 < K) :
    deriv (fun K ↦ (exp (4 * K) + 1) / (exp (4 * K) + 3)) K = 8 * exp (4 * K) / (exp (4 * K) + 3) ^ 2 := by
  have hder : HasDerivAt (fun K ↦ (exp (4 * K) + 1) / (exp (4 * K) + 3)) _ K :=
    (((hasDerivAt_id' _).const_mul 4).exp.add_const 1).fun_div (((hasDerivAt_id' _).const_mul 4).exp.add_const 3) (by positivity)
  rw [hder.deriv]
  ring

/-- For the mean spin a = x(x + 2)/(x² + 6x + 1) of a 2×2 cell with x > 0, √2 times the numerator minus the denominator equals the quadratic (√2 − 1)x² − (6 − 2√2)x − 1. -/
theorem square_fixed_point_expression_eq_quadratic (x : ℝ) (hx : 0 < x) :
    √2 * x * (x + 2) - (x ^ 2 + 6 * x + 1) = (√2 - 1) * x ^ 2 - (6 - 2 * √2) * x - 1 := by
  ring

end MeanCellSpinAndFixedPoint
